import Mathlib

/-!
# Deposition probability of thermalised sputtered atoms

Sputtered atoms, slowed to the temperature of a gas at rest, diffuse between a parallel target and substrate until they stick to one of them. Their velocity distribution is a Maxwell distribution with a first-order drift term, also at the surfaces, and their flux follows Fick's law.

L is the distance from target to substrate, x the distance from the target at which an atom is thermalised. s1 and s2 are the sticking probabilities per impact on target and substrate, v is the mean thermal speed of the sputtered atoms and Dc their diffusion coefficient. B1 and B2 are the distances behind target and substrate at which the linearly continued atom density reaches zero. Ps, the deposition probability, is the probability that an atom finally sticks to the substrate. pr is the gas pressure; u1 = pr·B1 and u2 = pr·B2 are constant at fixed temperature.
-/

open Real

namespace DepositionProbabilityOfThermalisedSputteredAtoms

/-- For B2 = 2·Dc·(2 − s2)/(s2·v), the sticking probability times the flux striking the substrate equals the diffusive flux into it. Both fluxes are taken per unit atom density at the substrate. -/
theorem substrate_sticking_flux_eq_diffusive_flux (s2 v Dc B2 : ℝ) (hs2 : 0 < s2) (hv : 0 < v) (hDc : 0 < Dc) (hne : 2 * B2 ≠ 0)
    (hne1 : B2 ≠ 0) (eB2 : B2 = 2 * Dc * (2 - s2) / (s2 * v)) :
    s2 * (v / 4 + Dc / (2 * B2)) = Dc / B2 := by
  subst eB2
  grind

/-- The derivative of the deposition probability with respect to the substrate's sticking probability s2 is 2·(2·Dc/v)·Ps/(s2²·(L + B1 + B2)). -/
theorem deriv_deposition_probability_substrate_sticking (x L s1 s2 v Dc B1 B2 Ps : ℝ) (hx : 0 < x) (hL : 0 < L) (hs1 : 0 < s1) (hs2 : 0 < s2)
    (hv : 0 < v) (hDc : 0 < Dc) (hne : L + B1 + B2 ≠ 0)
    (hne1 : L + 2 * Dc * (2 - s1) / (s1 * v) + 2 * Dc * (2 - s2) / (s2 * v) ≠ 0)
    (hne2 : s2 ^ 2 * (L + B1 + B2) ≠ 0) (eB1 : B1 = 2 * Dc * (2 - s1) / (s1 * v))
    (eB2 : B2 = 2 * Dc * (2 - s2) / (s2 * v)) (ePs : Ps = (x + B1) / (L + B1 + B2)) :
    deriv (fun s2 ↦ (x + 2 * Dc * (2 - s1) / (s1 * v)) / (L + 2 * Dc * (2 - s1) / (s1 * v) + 2 * Dc * (2 - s2) / (s2 * v))) s2 = 2 * (2 * Dc / v) * Ps / (s2 ^ 2 * (L + B1 + B2)) := by
  subst ePs eB2 eB1
  have hder : HasDerivAt (fun s2 ↦ (x + 2 * Dc * (2 - s1) / (s1 * v)) / (L + 2 * Dc * (2 - s1) / (s1 * v) + 2 * Dc * (2 - s2) / (s2 * v))) _ s2 :=
    (hasDerivAt_const _ (x + 2 * Dc * (2 - s1) / (s1 * v))).fun_div (((((hasDerivAt_id' _).const_sub 2).const_mul (2 * Dc)).fun_div ((hasDerivAt_id' _).mul_const v) (by positivity)).const_add (L + 2 * Dc * (2 - s1) / (s1 * v))) hne1
  rw [hder.deriv]
  field_simp
  ring

/-- The derivative of the deposition probability with respect to the gas pressure, at constant u1 and u2, is (x·(u1 + u2) − L·u1)/(L·pr + u1 + u2)². -/
theorem deriv_deposition_probability_pressure (x L u1 u2 pr : ℝ) (hx : 0 < x) (hL : 0 < L) (hu1 : 0 < u1) (hu2 : 0 < u2) (hpr : 0 < pr) :
    deriv (fun pr ↦ (x * pr + u1) / (L * pr + u1 + u2)) pr = (x * (u1 + u2) - L * u1) / (L * pr + u1 + u2) ^ 2 := by
  have hder : HasDerivAt (fun pr ↦ (x * pr + u1) / (L * pr + u1 + u2)) _ pr :=
    (((hasDerivAt_id' _).const_mul x).add_const u1).fun_div ((((hasDerivAt_id' _).const_mul L).add_const u1).add_const u2) (by positivity)
  rw [hder.deriv]
  ring

end DepositionProbabilityOfThermalisedSputteredAtoms
